import Mathlib

/-!
# Stretching and bending energy of a wafer under a stressed film

A thin wafer carries a film with uniform equibiaxial stress on one face and is modelled as an isotropic elastic plate with Young's modulus Y, Poisson ratio nu and thickness h. The film force per unit length, divided by h, is p. The principal mid-plane strains are e1 and e2. Along the same axes, s1 and s2 are the total membrane forces per unit length, film included, divided by h; they follow from Hooke's law plus the film term p. The wafer's principal curvatures are k + q and k − q, so k is their mean and q half their difference. The bending stiffness is D = Y h³/(12(1 − nu²)). The strains, k and q are taken as positive, and nu is positive and different from 1.
-/

open Real

namespace StretchingAndBendingEnergyOfA

/-- The wafer's stretching energy per unit volume plus the film term p(e1 + e2) equals the elastic energy density of the total stresses s1 and s2 minus p²(1 − nu)/Y. -/
theorem stretching_energy_plus_film_term_eq_total_stress_energy_sub_const (Y p e1 e2 nu s1 s2 : ℝ) (hY : 0 < Y) (hp : 0 < p) (he1 : 0 < e1) (he2 : 0 < e2)
    (hnu : 0 < nu) (hne : 1 - nu ^ 2 ≠ 0) (hne1 : 2 * (1 - nu ^ 2) ≠ 0)
    (es1 : s1 = Y * (e1 + nu * e2) / (1 - nu ^ 2) + p)
    (es2 : s2 = Y * (e2 + nu * e1) / (1 - nu ^ 2) + p) :
    Y * (e1 ^ 2 + e2 ^ 2 + 2 * nu * e1 * e2) / (2 * (1 - nu ^ 2)) + p * (e1 + e2) = (s1 ^ 2 + s2 ^ 2 - 2 * nu * s1 * s2) / (2 * Y) - p ^ 2 * (1 - nu) / Y := by
  subst es2 es1
  field_simp
  ring

/-- The bending energy per unit area for the principal curvatures k + q and k − q equals D[(1 + nu)k² + (1 − nu)q²]. -/
theorem bending_energy_in_mean_curvature_and_half_difference (Y h k q nu D : ℝ) (hY : 0 < Y) (hh : 0 < h) (hk : 0 < k) (hq : 0 < q) (hnu : 0 < nu)
    (hne : 12 * (1 - nu ^ 2) ≠ 0) (eD : D = Y * h ^ 3 / (12 * (1 - nu ^ 2))) :
    D * ((k + q) ^ 2 + (k - q) ^ 2 + 2 * nu * (k + q) * (k - q)) / 2 = D * ((1 + nu) * k ^ 2 + (1 - nu) * q ^ 2) := by
  subst eD
  ring

end StretchingAndBendingEnergyOfA
